import Mathlib

/-!
# Terminal resistance of a disk plated through a resistive seed: series and upper bound

A disk of radius R is plated through a thin ohmic seed of uniform sheet resistance R_s, contacted along its rim. The current is steady and axisymmetric, the electrolyte potential is uniform, and the interface is linear with area resistance ρ. In the theorems, x is the reduced radius R/λ, where λ = √(ρ/R_s) is the spreading length.

The terminal resistance is F·ρ/(πR²), with F = x I₀(x)/(2 I₁(x)) and I₀, I₁ the modified Bessel functions. Their series are I₀(x) = 1 + x²/4 + x⁴/64 + … and 2 I₁(x)/x = 1 + x²/8 + x⁴/192 + ….

The true current distribution minimises the dissipated power at given terminal current. A trial seed current proportional to (r/R)ⁿ, with r the distance from the centre and n > 1, therefore gives F ≤ x²/(4n) + n²/(4(n − 1)). The theorems prove two algebraic steps.
-/

open Real

namespace TerminalResistanceOfADiskPlated

/-- For x > 0, the polynomial 1 + x²/8 − x⁴/192, the small-x form of F, times the series of 2 I₁(x)/x truncated after x⁴ equals the series of I₀(x) truncated after x⁴, minus x⁸/36864. -/
theorem truncated_resistance_factor_times_denominator_series (x : ℝ) (hx : 0 < x) :
    (1 + x ^ 2 / 8 - x ^ 4 / 192) * (1 + x ^ 2 / 8 + x ^ 4 / 192) = 1 + x ^ 2 / 4 + x ^ 4 / 64 - x ^ 8 / 36864 := by
  ring

/-- For x > 0, the trial-current expression x²/(4n) + n²/(4(n − 1)) at the exponent n = x + 1 equals x/2 + 1/4 + 1/(4x) + 1/(4(x + 1)). -/
theorem trial_current_bound_at_exponent_x_add_one (x : ℝ) (hx : 0 < x) :
    x ^ 2 / (4 * (x + 1)) + (x + 1) ^ 2 / (4 * x) = x / 2 + 1 / 4 + 1 / (4 * x) + 1 / (4 * (x + 1)) := by
  field_simp
  ring

end TerminalResistanceOfADiskPlated
